import Mathlib

/-!
# Hole density and screened dipole coupling in a polar crystal

In a cubic polar crystal with two atoms per primitive cell, mobile holes screen the electric field of the longitudinal optical vibration. The holes fill equal, isotropic parabolic valleys at zero temperature. Their chemical potential en, measured from the valley centre, gives the hole density p = As·en^(3/2), where As is a constant fixed by the valley mass and the number of valleys.

For static screening at long wavelength, kk is the inverse screening length. The long-wavelength form of the coupling is extended to all wavevectors. At a nonzero distance rr in real space, the coupling between ionic displacements along the axes i and j is then proportional to −∂ᵢ∂ⱼ(exp(−kk·rr)/rr).
-/

open Real

namespace HoleDensityAndScreenedDipoleCoupling

/-- The derivative of the hole density p = As·en^(3/2) with respect to the chemical potential en is 3p/(2·en). -/
theorem hole_density_deriv_eq_three_density_over_two_chemical_potential (en As : ℝ) (hen : 0 < en) (hAs : 0 < As) :
    deriv (fun en ↦ As * (√en) ^ 3) en = 3 * As * (√en) ^ 3 / (2 * en) := by
  have hder : HasDerivAt (fun en ↦ As * (√en) ^ 3) _ en :=
    (((hasDerivAt_id' _).sqrt (by positivity)).fun_pow 3).const_mul As
  rw [hder.deriv]
  grind

/-- The coefficient of δᵢⱼ in −∂ᵢ∂ⱼ(exp(−kk·rr)/rr), which is minus the derivative of exp(−kk·rr)/rr with respect to rr, divided by rr, equals exp(−kk·rr)·(1 + kk·rr)/rr³. -/
theorem delta_term_of_screened_dipole_coupling (kk rr : ℝ) (hkk : 0 < kk) (hrr : 0 < rr) :
    (-deriv (fun rr ↦ exp ((-kk) * rr) / rr) rr) / rr = exp ((-kk) * rr) * (1 + kk * rr) / rr ^ 3 := by
  have hder : HasDerivAt (fun rr ↦ exp ((-kk) * rr) / rr) _ rr :=
    ((hasDerivAt_id' _).const_mul (-kk)).exp.fun_div (hasDerivAt_id' _) (by positivity)
  rw [hder.deriv]
  ring

end HoleDensityAndScreenedDipoleCoupling
